import Mathlib

/-!
# Gate barrier height and threshold voltage of a polar InAlN/GaN heterostructure

A Schottky gate lies on an InAlN barrier layer above a GaN electron channel. The premises are a uniform, charge-free barrier layer, a fixed interface charge, an uncharged buffer, a barrier height independent of bias and thickness, and a channel Fermi level at the GaN band edge at threshold.

Here q is the elementary charge, eb the barrier layer's absolute permittivity, sg the polarisation charge per unit area at the interface, ph the gate barrier height and dE the conduction-band offset (both energies). The lengths tt, t1 and t2 are barrier-layer thicknesses. All these are positive; eta is an arbitrary energy shift.

Gauss's law and the band diagram give two results, taken as given here. The relation between gate voltage and electron density contains ph and sg only through ph − q·tt·sg/eb. The threshold voltage at thickness tt is (ph − dE)/q − sg·tt/eb.
-/

open Real

namespace GateBarrierHeightAndThresholdVoltage

/-- At a fixed thickness tt, shifting the barrier height by eta and the polarisation charge by eb·eta/(q·tt) leaves the combination ph − q·tt·sg/eb unchanged. -/
theorem barrier_polarisation_combination_invariant_under_shift (q eb tt sg ph eta : ℝ) (hq : 0 < q) (heb : 0 < eb) (htt : 0 < tt) (hsg : 0 < sg)
    (hph : 0 < ph) :
    ph + eta - q * tt * (sg + eb * eta / (q * tt)) / eb = ph - q * tt * sg / eb := by
  field_simp
  ring

/-- For two different thicknesses t1 and t2 with threshold voltages V1 = (ph − dE)/q − sg·t1/eb and V2 = (ph − dE)/q − sg·t2/eb, the expression dE + q·(t2·V1 − t1·V2)/(t2 − t1) equals the barrier height ph. -/
theorem barrier_height_from_thresholds_at_two_thicknesses (q eb sg dE ph t1 t2 : ℝ) (hq : 0 < q) (heb : 0 < eb) (hsg : 0 < sg) (hdE : 0 < dE)
    (hph : 0 < ph) (ht1 : 0 < t1) (ht2 : 0 < t2) (hne : t2 - t1 ≠ 0) :
    dE + q * (t2 * ((ph - dE) / q - sg * t1 / eb) - t1 * ((ph - dE) / q - sg * t2 / eb)) / (t2 - t1) = ph := by
  field_simp
  ring

end GateBarrierHeightAndThresholdVoltage
